import Mathlib

/-!
# Charge-transfer energy error from fractional-electron curvature and range-separation tuning

An electron passes from a donor to an infinitely distant acceptor. At fractional electron number 0 ≤ x ≤ 1, energies relative to the neutral fragments are assumed to be (1−x)·Ip − C1·x(1−x)/2 for the donor (cation at x = 0) and −x·Af − C2·x(1−x)/2 for the acceptor (anion at x = 1). Ip is the donor's ionisation energy, Af the acceptor's electron affinity, and C1, C2 are their curvatures. By Janak's theorem, slopes in x are orbital energies.

With Fock exchange for the interaction erf(γr)/r, the curvatures are assumed to be C1·(1−γ/g1) and C2·(1−γ/g2). In the tuning theorems, C1 and C2 thus denote the curvatures at γ = 0, and g1, g2 the values of γ where the donor and acceptor curvatures vanish. In adiabatic linear response, the excitation energy's error relative to Ip − Af is minus half the summed curvatures. All parameters are positive.
-/

open Real

namespace ChargeTransferEnergyErrorFromFractional

/-- At x > 0, the slope of the donor energy with respect to x is −Ip − C1·(1−2x)/2. -/
theorem donor_energy_slope (x Ip C1 : ℝ) (hx : 0 < x) (hIp : 0 < Ip) (hC1 : 0 < C1) :
    deriv (fun x ↦ (1 - x) * Ip - C1 * x * (1 - x) / 2) x = (-Ip) - C1 * (1 - 2 * x) / 2 := by
  have hder : HasDerivAt (fun x ↦ (1 - x) * Ip - C1 * x * (1 - x) / 2) _ x :=
    (((hasDerivAt_id' _).const_sub 1).mul_const Ip).fun_sub ((((hasDerivAt_id' _).const_mul C1).fun_mul ((hasDerivAt_id' _).const_sub 1)).div_const 2)
  rw [hder.deriv]
  ring

/-- At x = 1, the slope of the donor energy, which is the highest occupied level of the neutral donor, is −Ip + C1/2. -/
theorem neutral_donor_highest_occupied_level (Ip C1 : ℝ) (hIp : 0 < Ip) (hC1 : 0 < C1) :
    deriv (fun x ↦ (1 - x) * Ip - C1 * x * (1 - x) / 2) 1 = (-Ip) + C1 / 2 := by
  have hder : HasDerivAt (fun x ↦ (1 - x) * Ip - C1 * x * (1 - x) / 2) _ 1 :=
    (((hasDerivAt_id' _).const_sub 1).mul_const Ip).fun_sub ((((hasDerivAt_id' _).const_mul C1).fun_mul ((hasDerivAt_id' _).const_sub 1)).div_const 2)
  rw [hder.deriv]
  ring

/-- At x = 0, the slope of the acceptor energy, which is the lowest empty level of the neutral acceptor, is −Af − C2/2. -/
theorem neutral_acceptor_lowest_empty_level (Af C2 : ℝ) (hAf : 0 < Af) (hC2 : 0 < C2) :
    deriv (fun x ↦ (-x) * Af - C2 * x * (1 - x) / 2) 0 = (-Af) - C2 / 2 := by
  have hder : HasDerivAt (fun x ↦ (-x) * Af - C2 * x * (1 - x) / 2) _ 0 :=
    ((hasDerivAt_id' _).fun_neg.mul_const Af).fun_sub ((((hasDerivAt_id' _).const_mul C2).fun_mul ((hasDerivAt_id' _).const_sub 1)).div_const 2)
  rw [hder.deriv]
  ring

/-- At x = 1, the slope of the acceptor energy, which is the highest occupied level of the acceptor anion, is −Af + C2/2. -/
theorem acceptor_anion_highest_occupied_level (Af C2 : ℝ) (hAf : 0 < Af) (hC2 : 0 < C2) :
    deriv (fun x ↦ (-x) * Af - C2 * x * (1 - x) / 2) 1 = (-Af) + C2 / 2 := by
  have hder : HasDerivAt (fun x ↦ (-x) * Af - C2 * x * (1 - x) / 2) _ 1 :=
    ((hasDerivAt_id' _).fun_neg.mul_const Af).fun_sub ((((hasDerivAt_id' _).const_mul C2).fun_mul ((hasDerivAt_id' _).const_sub 1)).div_const 2)
  rw [hder.deriv]
  ring

/-- With γ tuned to the donor, γ = g1, the excitation error at infinite separation equals C2·(g1/g2 − 1)/2. -/
theorem excitation_error_with_donor_tuning (C1 C2 g1 g2 : ℝ) (hC1 : 0 < C1) (hC2 : 0 < C2) (hg1 : 0 < g1) (hg2 : 0 < g2) :
    (-(C1 * (1 - g1 / g1) + C2 * (1 - g1 / g2))) / 2 = C2 * (g1 / g2 - 1) / 2 := by
  field_simp
  ring

/-- With γ tuned to the acceptor, γ = g2, the excitation error at infinite separation equals −C1·(1 − g2/g1)/2. -/
theorem excitation_error_with_acceptor_tuning (C1 C2 g1 g2 : ℝ) (hC1 : 0 < C1) (hC2 : 0 < C2) (hg1 : 0 < g1) (hg2 : 0 < g2) :
    (-(C1 * (1 - g2 / g1) + C2 * (1 - g2 / g2))) / 2 = (-C1) * (1 - g2 / g1) / 2 := by
  field_simp
  ring

/-- The excitation error at infinite separation is zero at γ = (C1 + C2)/(C1/g1 + C2/g2), the harmonic mean of g1 and g2 weighted by the curvatures at γ = 0. -/
theorem excitation_error_vanishes_with_weighted_harmonic_mean_tuning (C1 C2 g1 g2 : ℝ) (hC1 : 0 < C1) (hC2 : 0 < C2) (hg1 : 0 < g1) (hg2 : 0 < g2) :
    (-(C1 * (1 - (C1 + C2) / (C1 / g1 + C2 / g2) / g1) + C2 * (1 - (C1 + C2) / (C1 / g1 + C2 / g2) / g2))) / 2 = 0 := by
  field_simp
  ring

end ChargeTransferEnergyErrorFromFractional
